import Mathlib

/-!
# Effective-medium conductance for O₂ hopping in a disordered silica network

O₂ hopping between cavities in silica is modelled as a resistor network of coordination z, with activity as voltage. A link with saddle energy E, uniformly distributed from E₁ to E₁+W, has conductance g = g₀·exp(−E/kT), kT being the thermal energy. Effective-medium theory replaces all links by one conductance gₘ such that (gₘ−g)/(g+b·gₘ) averages to zero. Here b = z/2−1, and b·gₘ is the conductance of the remaining network between a link's ends.

In the current balance, X = gₘ. In the derivative, u = (E−E₁)/kT and X instead denotes g₀·exp(−E₁/kT)/gₘ, so X·exp(−u) = g/gₘ. In the diluted network, a fraction f of the links has conductance g and the others have none; pb = 1/(1+b) = 2/z is the theory's percolation threshold, and Gf = g·(f−pb)/(1−pb) is the effective conductance for f > pb.
-/

open Real

namespace EffectiveMediumConductanceForOHopping

/-- For a link of conductance g placed in a uniform medium of conductance X, with b, X and g positive, a relative change (X − g)/(g + b·X) in the activity drop satisfies the current balance. Per unit original drop, the current through the link equals X minus b·X times this relative change. -/
theorem relative_drop_change_satisfies_current_balance (b X g : ℝ) (hb : 0 < b) (hX : 0 < X) (hg : 0 < g) :
    g * (1 + (X - g) / (g + b * X)) = X - b * X * (X - g) / (g + b * X) := by
  field_simp
  ring

/-- For positive b, u and X, the derivative of ln(b·exp(u) + X)/b with respect to the reduced saddle energy u is 1/(b + X·exp(−u)), which is the ratio gₘ/(g + b·gₘ). -/
theorem antiderivative_for_saddle_energy_average (b u X : ℝ) (hb : 0 < b) (hu : 0 < u) (hX : 0 < X) :
    deriv (fun u ↦ log (b * exp u + X) / b) u = 1 / (b + X * exp (-u)) := by
  have hder : HasDerivAt (fun u ↦ log (b * exp u + X) / b) _ u :=
    ((((hasDerivAt_id' _).exp.const_mul b).add_const X).log (by positivity)).div_const b
  rw [hder.deriv]
  simp only [Real.exp_add, Real.exp_sub, Real.exp_neg]
  field_simp

/-- For positive b, f and g and nonzero denominators, Gf = g·(f − pb)/(1 − pb) with pb = 1/(1 + b) satisfies f·(g − Gf)/(g + b·Gf) = (1 − f)/b, the effective-medium condition for the diluted network. -/
theorem diluted_network_conductance_satisfies_self_consistency (b f g pb Gf : ℝ) (hb : 0 < b) (hf : 0 < f) (hg : 0 < g) (hne : 1 - pb ≠ 0)
    (hne1 : g + b * Gf ≠ 0) (epb : pb = 1 / (1 + b)) (eGf : Gf = g * (f - pb) / (1 - pb)) :
    f * (g - Gf) / (g + b * Gf) = (1 - f) / b := by
  subst eGf epb
  grind

end EffectiveMediumConductanceForOHopping
